import Mathlib

/-!
# A two-site model of LiF with a tuned range parameter: inferred parameters and their variances

In a two-site model of LiF, one electron has populations n = (1∓s)/2 on Li and F, site energies h1 and h1+Dl, coupling t, and self-interaction energies ga·(wb∓de−w)·n(n−1)/2, where w is the range parameter. At bond length R, Dl = kk·(1/rx−1/R), with kk = e²/(4πε₀). Tuning w makes the highest occupied level equal minus the ionization energy.

The data, taken along the tuned curve at the crossing s = 0, are the bond length rx, the energy gradient gg, and the negated slopes pp = −ds/dR and vv = −dw/dR. All four are positive. Their errors are independent, with standard uncertainties ur, ug, up and uv respectively. At the crossing, d1 = dDl/dR = kk/rx².

The inferred quantities are tS for −t (minus the coupling), gaS for −ga, deS for de, and lamS for the ratio λ = ga·de/t.
-/

open Real

namespace ATwoSiteModelOfLif

/-- For positive polarization s, positive Dl and positive remaining parameters, the derivative of the model energy with respect to the range parameter w, at fixed s and Dl, is ga·(1−s²)/4. -/
theorem energy_derivative_in_range_parameter_at_fixed_polarization (s t ga de wb w Dl h1 : ℝ) (hs : 0 < s) (ht : 0 < t) (hga : 0 < ga) (hde : 0 < de)
    (hwb : 0 < wb) (hw : 0 < w) (hDl : 0 < Dl) (hh1 : 0 < h1) :
    deriv (fun w ↦ h1 * (1 * (1 - s) / 2) + (h1 + Dl) * (1 * (1 + s) / 2) + ga * (wb - de - w) * (1 * (1 - s) / 2) * (1 * (1 - s) / 2 - 1) / 2 + ga * (wb + de - w) * (1 * (1 + s) / 2) * (1 * (1 + s) / 2 - 1) / 2 - 2 * t * √(1 * (1 - s) / 2 * (1 * (1 + s) / 2))) w = ga * (1 - s ^ 2) / 4 := by
  have hder : HasDerivAt (fun w ↦ h1 * (1 * (1 - s) / 2) + (h1 + Dl) * (1 * (1 + s) / 2) + ga * (wb - de - w) * (1 * (1 - s) / 2) * (1 * (1 - s) / 2 - 1) / 2 + ga * (wb + de - w) * (1 * (1 + s) / 2) * (1 * (1 + s) / 2 - 1) / 2 - 2 * t * √(1 * (1 - s) / 2 * (1 * (1 + s) / 2))) _ w :=
    ((((((((hasDerivAt_id' _).const_sub (wb - de)).const_mul ga).mul_const (1 * (1 - s) / 2)).mul_const (1 * (1 - s) / 2 - 1)).div_const 2).const_add (h1 * (1 * (1 - s) / 2) + (h1 + Dl) * (1 * (1 + s) / 2))).fun_add ((((((hasDerivAt_id' _).const_sub (wb + de)).const_mul ga).mul_const (1 * (1 + s) / 2)).mul_const (1 * (1 + s) / 2 - 1)).div_const 2)).sub_const (2 * t * √(1 * (1 - s) / 2 * (1 * (1 + s) / 2)))
  rw [hder.deriv]
  ring

/-- The inferred values gaS = (4·gg−2·d1)/vv of −ga, deS = vv/(2·pp) of de, and tS = −d1/(2·pp) of −t satisfy gaS·deS/tS = lamS = 2−4·gg/d1. The slopes pp and vv cancel in this ratio. -/
theorem inferred_parameters_reproduce_lambda (rx gg pp vv kk deS d1 gaS lamS tS : ℝ) (hrx : 0 < rx) (hgg : 0 < gg) (hpp : 0 < pp)
    (hvv : 0 < vv) (hkk : 0 < kk) (hne : tS ≠ 0) (edeS : deS = vv / (2 * pp))
    (ed1 : d1 = kk / rx ^ 2) (egaS : gaS = (4 * gg - 2 * d1) / vv)
    (elamS : lamS = 2 - 4 * gg / d1) (etS : tS = (-d1) / (2 * pp)) :
    gaS * deS / tS = lamS := by
  subst etS elamS egaS ed1 edeS
  field_simp
  ring

/-- Propagated to first order from the uncertainties of rx and pp, the relative variance of tS, which is minus the inferred coupling, is 4·(ur/rx)² + up²/pp². -/
theorem relative_variance_of_negated_coupling (rx pp kk ur up d1 tS : ℝ) (hrx : 0 < rx) (hpp : 0 < pp) (hkk : 0 < kk) (hur : 0 < ur)
    (hup : 0 < up) (hne : tS ^ 2 ≠ 0) (ed1 : d1 = kk / rx ^ 2) (etS : tS = (-d1) / (2 * pp)) :
    ((deriv (fun rx ↦ (-(kk / rx ^ 2)) / (2 * pp)) rx) ^ 2 * ur ^ 2 + (deriv (fun pp ↦ (-(kk / rx ^ 2)) / (2 * pp)) pp) ^ 2 * up ^ 2) / tS ^ 2 = 4 * (ur / rx) ^ 2 + up ^ 2 / pp ^ 2 := by
  subst etS ed1
  have hder1 : HasDerivAt (fun rx ↦ (-(kk / rx ^ 2)) / (2 * pp)) _ rx :=
    ((hasDerivAt_const _ kk).fun_div ((hasDerivAt_id' _).fun_pow 2) (by positivity)).fun_neg.div_const (2 * pp)
  have hder2 : HasDerivAt (fun pp ↦ (-(kk / rx ^ 2)) / (2 * pp)) _ pp :=
    (hasDerivAt_const _ (-(kk / rx ^ 2))).fun_div ((hasDerivAt_id' _).const_mul 2) (by positivity)
  rw [hder1.deriv, hder2.deriv]
  field_simp
  ring

/-- Propagated to first order from the uncertainties of vv and pp, the relative variance of the inferred range-parameter offset deS = vv/(2·pp) is uv²/vv² + up²/pp². -/
theorem relative_variance_of_inferred_range_offset (pp vv up uv deS : ℝ) (hpp : 0 < pp) (hvv : 0 < vv) (hup : 0 < up) (huv : 0 < uv)
    (edeS : deS = vv / (2 * pp)) :
    ((deriv (fun vv ↦ vv / (2 * pp)) vv) ^ 2 * uv ^ 2 + (deriv (fun pp ↦ vv / (2 * pp)) pp) ^ 2 * up ^ 2) / deS ^ 2 = uv ^ 2 / vv ^ 2 + up ^ 2 / pp ^ 2 := by
  subst edeS
  have hder1 : HasDerivAt (fun vv ↦ vv / (2 * pp)) _ vv :=
    (hasDerivAt_id' _).div_const (2 * pp)
  have hder2 : HasDerivAt (fun pp ↦ vv / (2 * pp)) _ pp :=
    (hasDerivAt_const _ vv).fun_div ((hasDerivAt_id' _).const_mul 2) (by positivity)
  rw [hder1.deriv, hder2.deriv]
  field_simp
  ring

/-- Propagated to first order from the uncertainties of rx and gg, the variance of the inferred ratio λ = 2−4·gg/d1, with d1 = kk/rx², is 16·(ug² + 4·gg²·(ur/rx)²)/d1². -/
theorem variance_of_inferred_lambda (rx gg kk ur ug d1 : ℝ) (hrx : 0 < rx) (hgg : 0 < gg) (hkk : 0 < kk) (hur : 0 < ur)
    (hug : 0 < ug) (ed1 : d1 = kk / rx ^ 2) :
    (deriv (fun rx ↦ 2 - 4 * gg / (kk / rx ^ 2)) rx) ^ 2 * ur ^ 2 + (deriv (fun gg ↦ 2 - 4 * gg / (kk / rx ^ 2)) gg) ^ 2 * ug ^ 2 = 16 * (ug ^ 2 + 4 * gg ^ 2 * (ur / rx) ^ 2) / d1 ^ 2 := by
  subst ed1
  have hder1 : HasDerivAt (fun rx ↦ 2 - 4 * gg / (kk / rx ^ 2)) _ rx :=
    ((hasDerivAt_const _ (4 * gg)).fun_div ((hasDerivAt_const _ kk).fun_div ((hasDerivAt_id' _).fun_pow 2) (by positivity)) (by positivity)).const_sub 2
  have hder2 : HasDerivAt (fun gg ↦ 2 - 4 * gg / (kk / rx ^ 2)) _ gg :=
    (((hasDerivAt_id' _).const_mul 4).div_const (kk / rx ^ 2)).const_sub 2
  rw [hder1.deriv, hder2.deriv]
  field_simp
  ring

end ATwoSiteModelOfLif
